import Mathlib

/-!
# Sn around an edge dislocation in Cu: stress, site occupancy and far-field excess

A straight edge dislocation in elastically isotropic Cu is in equilibrium with a dilute Sn reservoir. Cu has shear modulus ms, bulk modulus ks and Poisson ratio vs; bs is the Burgers vector length. In the stress theorem, x and y are the coordinates along the slip direction and towards the extra half-plane, and tension is positive.

Each site holds at most one Sn atom, and Sn atoms do not interact with each other. In the occupancy theorem, q is the site fraction of Sn in the reservoir and x = E/(kT), with E the interaction energy of a Sn atom with the dislocation.

This energy is E = A sin θ/r. At temperature ts, the far field reaches from the radius la/ts, with la = |A|/k, to the outer radius RR. Its Sn excess per unit length is taken as a constant times log(RR·ts/la)/ts².
-/

open Real

namespace SnAroundAnEdgeDislocationIn

/-- The in-plane normal stresses of the edge dislocation, added and multiplied by (1 + vs)/3, give the mean normal stress −ms·bs·(1 + vs)·y / (3π(1 − vs)(x² + y²)). -/
theorem mean_normal_stress_of_edge_dislocation (x y ms bs vs : ℝ) (hms : 0 < ms) (hbs : 0 < bs) (hvs : 0 < vs)
    (hne : (x ^ 2 + y ^ 2) ^ 2 ≠ 0) (hne1 : 2 * π * (1 - vs) ≠ 0)
    (hne2 : 3 * π * (1 - vs) * (x ^ 2 + y ^ 2) ≠ 0) :
    (1 + vs) / 3 * ms * bs / (2 * π * (1 - vs)) * ((-y) * (3 * x ^ 2 + y ^ 2) + y * (x ^ 2 - y ^ 2)) / (x ^ 2 + y ^ 2) ^ 2 = (-ms) * bs * (1 + vs) * y / (3 * π * (1 - vs) * (x ^ 2 + y ^ 2)) := by
  grind

/-- With the Poisson ratio ν written as (3ks − 2ms)/(6ks + 2ms), the factor (1 + ν)/(1 − ν) equals 9ks/(3ks + 4ms). -/
theorem poisson_ratio_factor_from_elastic_moduli (ms ks : ℝ) (hms : 0 < ms) (hks : 0 < ks)
    (hne : 1 - (3 * ks - 2 * ms) / (6 * ks + 2 * ms) ≠ 0) :
    (1 + (3 * ks - 2 * ms) / (6 * ks + 2 * ms)) / (1 - (3 * ks - 2 * ms) / (6 * ks + 2 * ms)) = 9 * ks / (3 * ks + 4 * ms) := by
  grind

/-- The derivative of the Sn occupancy of a site with respect to x = E/(kT) is −q(1 − q) at x = 0. -/
theorem occupancy_slope_at_zero_interaction_energy (q : ℝ) (hq : 0 < q) (hne : 1 - q + q * exp (-0) ≠ 0) :
    deriv (fun x ↦ q * exp (-x) / (1 - q + q * exp (-x))) 0 = (-q) * (1 - q) := by
  have hder : HasDerivAt (fun x ↦ q * exp (-x) / (1 - q + q * exp (-x))) _ 0 :=
    ((hasDerivAt_id' _).fun_neg.exp.const_mul q).fun_div (((hasDerivAt_id' _).fun_neg.exp.const_mul q).const_add (1 - q)) (by positivity)
  rw [hder.deriv]
  simp
  ring

/-- At fixed la and RR, the logarithmic derivative of the far-field Sn excess with respect to the logarithm of temperature is −2 + 1/L, where L = log(RR·ts/la) is nonzero. -/
theorem log_derivative_of_far_field_excess_wrt_temperature (la RR ts : ℝ) (hla : 0 < la) (hRR : 0 < RR) (hts : 0 < ts)
    (hne : log (RR * ts / la) / ts ^ 2 ≠ 0) (hne1 : log (RR * ts / la) ≠ 0) :
    ts * deriv (fun ts ↦ log (RR * ts / la) / ts ^ 2) ts / (log (RR * ts / la) / ts ^ 2) = (-2) + 1 / log (RR * ts / la) := by
  have hder : HasDerivAt (fun ts ↦ log (RR * ts / la) / ts ^ 2) _ ts :=
    ((((hasDerivAt_id' _).const_mul RR).div_const la).log (by positivity)).fun_div ((hasDerivAt_id' _).fun_pow 2) (by positivity)
  rw [hder.deriv]
  grind

end SnAroundAnEdgeDislocationIn
